import Mathlib

/-!
# Norde minimum of a metal–semiconductor contact with series resistance

A forward-biased metal–semiconductor contact carries a thermionic emission current x through a constant series resistance res. The reverse flow over the barrier is neglected, so the applied voltage is V = x·res + n·vth·ln(x/iz). Here vth is the thermal voltage kT/q, n the constant ideality factor and iz the saturation current.

The Norde function is F = V/g − vth·ln(x/ir), with a chosen number g > n. The current ir is the contact area times the Richardson constant times the temperature squared. The difference g − n is called d, and xm is the current d·vth/res. ga and gb are two choices of g; the currents at their minima, in units of vth/res, are ga − n and gb − n. The curvature of F with respect to V at the minimum is (g − n)/(g³·vth).
-/

open Real

namespace NordeMinimumOfAMetalSemiconductor

/-- At the current xm = (g − n)·vth/res, the derivatives of V/g and vth·ln(x/ir) with respect to current are equal. The Norde function is therefore stationary there. -/
theorem norde_function_stationary_at_xm (vth res n d iz ir xm : ℝ) (hvth : 0 < vth) (hres : 0 < res) (hn : 0 < n) (hd : 0 < d)
    (hiz : 0 < iz) (hir : 0 < ir) (exm : xm = d * vth / res) :
    deriv (fun x ↦ x * res + n * vth * log (x / iz)) xm / (n + d) = deriv (fun x ↦ vth * log (x / ir)) xm := by
  subst exm
  have hder1 : HasDerivAt (fun x ↦ x * res + n * vth * log (x / iz)) _ (d * vth / res) :=
    ((hasDerivAt_id' _).mul_const res).fun_add ((((hasDerivAt_id' _).div_const iz).log (by positivity)).const_mul (n * vth))
  have hder2 : HasDerivAt (fun x ↦ vth * log (x / ir)) _ (d * vth / res) :=
    (((hasDerivAt_id' _).div_const ir).log (by positivity)).const_mul vth
  rw [hder1.deriv, hder2.deriv]
  field_simp
  ring

/-- The currents ga − n and gb − n at two Norde minima, in units of vth/res, give back the ideality factor n when combined with ga and gb as shown. -/
theorem ideality_factor_from_two_minima (n ga gb : ℝ) (hn : 0 < n) (hga : 0 < ga) (hgb : 0 < gb) (hne : gb - n - (ga - n) ≠ 0) :
    (ga * (gb - n) - gb * (ga - n)) / (gb - n - (ga - n)) = n := by
  field_simp
  ring

/-- For g = 3n/2, the curvature of the Norde function at its minimum, multiplied by the thermal voltage, is 4/(27n²). -/
theorem curvature_at_g_eq_three_halves_n (n : ℝ) (hn : 0 < n) :
    (3 * n / 2 - n) / (3 * n / 2) ^ 3 = 4 / (27 * n ^ 2) := by
  field_simp
  ring

end NordeMinimumOfAMetalSemiconductor
